import Mathlib

/-!
# Gärtner's internal quantum efficiency of a front-illuminated photodiode

A planar photodiode has a depletion region of width W at its illuminated surface, above an infinitely thick, field-free p-type base. Phi is the entering photon flux, absorbed with coefficient a in both regions; each absorbed photon creates one electron–hole pair. Every pair created in the depletion region is collected. Electrons in the base have diffusion coefficient D, diffusion length L and lifetime L²/D, and the depletion edge is a perfect sink for them.

For aL ≠ 1, the steady-state diffusion equation gives the light-induced electron density at distance s into the base:
n(s) = a·(L²/D)·Phi·exp(−aW)/(1 − a²L²)·(exp(−as) − exp(−s/L)).
The internal quantum efficiency, the number of electrons collected per entering photon, is, for every aL > 0,
η = 1 − exp(−aW)/(1 + aL).
The theorems take these two expressions as given. The parameters a, W, L, D and Phi are positive.
-/

open Real

namespace GRtnerSInternalQuantumEfficiency

/-- For a²L² ≠ 1, the expression for the light-induced electron density n(s) in the base is zero at the depletion edge, s = 0. -/
theorem electron_density_vanishes_at_depletion_edge (a W L D Phi : ℝ) (ha : 0 < a) (hW : 0 < W) (hL : 0 < L) (hD : 0 < D) (hPhi : 0 < Phi)
    (hne : 1 - a ^ 2 * L ^ 2 ≠ 0) :
    a * (L ^ 2 / D) * Phi * exp ((-a) * W) / (1 - a ^ 2 * L ^ 2) * (exp ((-a) * 0) - exp ((-0) / L)) = 0 := by
  ring

/-- At fixed a and L, the derivative of the internal quantum efficiency η with respect to the depletion width W is a·exp(−aW)/(1 + aL). -/
theorem efficiency_deriv_wrt_depletion_width (a W L : ℝ) (ha : 0 < a) (hW : 0 < W) (hL : 0 < L) :
    deriv (fun W ↦ 1 - exp ((-a) * W) / (1 + a * L)) W = a * exp ((-a) * W) / (1 + a * L) := by
  have hder : HasDerivAt (fun W ↦ 1 - exp ((-a) * W) / (1 + a * L)) _ W :=
    (((hasDerivAt_id' _).const_mul (-a)).exp.div_const (1 + a * L)).const_sub 1
  rw [hder.deriv]
  ring

/-- At fixed a and W, the derivative of the internal quantum efficiency η with respect to the diffusion length L is a·exp(−aW)/(1 + aL)². -/
theorem efficiency_deriv_wrt_diffusion_length (a W L : ℝ) (ha : 0 < a) (hW : 0 < W) (hL : 0 < L) :
    deriv (fun L ↦ 1 - exp ((-a) * W) / (1 + a * L)) L = a * exp ((-a) * W) / (1 + a * L) ^ 2 := by
  have hder : HasDerivAt (fun L ↦ 1 - exp ((-a) * W) / (1 + a * L)) _ L :=
    ((hasDerivAt_const _ (exp ((-a) * W))).fun_div (((hasDerivAt_id' _).const_mul a).const_add 1) (by positivity)).const_sub 1
  rw [hder.deriv]
  ring

end GRtnerSInternalQuantumEfficiency
